import Mathlib

/-!
# Green function on a half-line with a Robin boundary condition

A particle of constant mass m moves freely on x > 0. Its wave function obeys the Robin condition ψ′(0) = gp·ψ(0), here with gp > 0, or the Dirichlet condition ψ(0) = 0. The Green function is the kernel of the inverse of H + ħ²q²/2m, where H is the Hamiltonian and q > 0 is the decay constant. It equals m/(ħ²q) times the sum of exp(−q|x − y|) and a reflected term, a coefficient times exp(−q(x + y)). Here x is the position and y > 0 the source point. The coefficient is (q − gp)/(q + gp) for the Robin condition and −1 for the Dirichlet condition.
-/

open Real

namespace GreenFunctionOnAHalfLine

/-- At x = 0, the slope in x of the Robin Green function, taken without its prefactor m/(ħ²q) and in its form for x < y, equals gp times its value. -/
theorem green_function_satisfies_robin_condition (y q gp : ℝ) (hy : 0 < y) (hq : 0 < q) (hgp : 0 < gp) :
    deriv (fun x ↦ exp ((-q) * (y - x)) + (q - gp) / (q + gp) * exp ((-q) * (x + y))) 0 = gp * (exp ((-q) * (y - 0)) + (q - gp) / (q + gp) * exp ((-q) * (0 + y))) := by
  have hder : HasDerivAt (fun x ↦ exp ((-q) * (y - x)) + (q - gp) / (q + gp) * exp ((-q) * (x + y))) _ 0 :=
    (((hasDerivAt_id' _).const_sub y).const_mul (-q)).exp.fun_add ((((hasDerivAt_id' _).add_const y).const_mul (-q)).exp.const_mul ((q - gp) / (q + gp)))
  rw [hder.deriv]
  field_simp
  ring

/-- The Robin coefficient of the reflected term minus the Dirichlet coefficient −1, divided by 2q, equals 1/(q + gp). -/
theorem robin_sub_dirichlet_reflected_coefficient (q gp : ℝ) (hq : 0 < q) (hgp : 0 < gp) :
    ((q - gp) / (q + gp) + 1) / (2 * q) = 1 / (q + gp) := by
  field_simp
  ring

end GreenFunctionOnAHalfLine
